import Mathlib

/-!
# Reaction orders in a palladium cycle coupling iodobenzene with phenylboronic acid

A palladium catalyst at steady state binds iodobenzene (step 1), cleaves its C–I bond (step 2), binds phenylboronic acid (step 3) and irreversibly releases the coupling product (step 4). These steps form a single loop with no other catalyst states. The free concentrations of iodobenzene, a, and phenylboronic acid, b, are held constant. The forward rate constants are p1 to p4, the backward ones m1 to m3.

The rate law is taken as given: ts = s0 + sA/a + sB/b + sAB/(a·b), where ts is the total catalyst concentration divided by the rate. The coefficients s0, sA, sB and sAB depend only on the rate constants, and gs = (m3 + p4)/(p3·p4) is an abbreviation. The fraction of ts that comes from the terms containing a is oA; the fraction from those containing b is oB. The factor r multiplies a.
-/

open Real

namespace ReactionOrdersInAPalladiumCycle

/-- The reaction order in iodobenzene, computed as −a times the derivative of ln ts with respect to a, equals oA, the fraction of ts that comes from the terms containing a. -/
theorem iodobenzene_order_eq_share_of_reciprocal_rate (a b p1 m1 p2 m2 p3 m3 p4 sA gs sAB s0 sB ts oA : ℝ) (ha : 0 < a) (hb : 0 < b)
    (hp1 : 0 < p1) (hm1 : 0 < m1) (hp2 : 0 < p2) (hm2 : 0 < m2) (hp3 : 0 < p3) (hm3 : 0 < m3)
    (hp4 : 0 < p4) (esA : sA = (p2 + m1) / (p1 * p2)) (egs : gs = (m3 + p4) / (p3 * p4))
    (esAB : sAB = gs * m1 * m2 / (p1 * p2)) (es0 : s0 = 1 / p2 + 1 / p4)
    (esB : sB = gs * (p2 + m2) / p2) (ets : ts = s0 + sA / a + sB / b + sAB / (a * b))
    (eoA : oA = (sA / a + sAB / (a * b)) / ts) :
    (-a) * deriv (fun a ↦ log (1 / p2 + 1 / p4 + (p2 + m1) / (p1 * p2) / a + (m3 + p4) / (p3 * p4) * (p2 + m2) / p2 / b + (m3 + p4) / (p3 * p4) * m1 * m2 / (p1 * p2) / (a * b))) a = oA := by
  subst eoA ets esB es0 esAB egs esA
  have hder : HasDerivAt (fun a ↦ log (1 / p2 + 1 / p4 + (p2 + m1) / (p1 * p2) / a + (m3 + p4) / (p3 * p4) * (p2 + m2) / p2 / b + (m3 + p4) / (p3 * p4) * m1 * m2 / (p1 * p2) / (a * b))) _ a :=
    (((((hasDerivAt_const _ ((p2 + m1) / (p1 * p2))).fun_div (hasDerivAt_id' _) (by positivity)).const_add (1 / p2 + 1 / p4)).add_const ((m3 + p4) / (p3 * p4) * (p2 + m2) / p2 / b)).fun_add ((hasDerivAt_const _ ((m3 + p4) / (p3 * p4) * m1 * m2 / (p1 * p2))).fun_div ((hasDerivAt_id' _).mul_const b) (by positivity))).log (by positivity)
  rw [hder.deriv]
  field_simp
  ring

/-- The reaction order in phenylboronic acid, computed as −b times the derivative of ln ts with respect to b, equals oB, the fraction of ts that comes from the terms containing b. -/
theorem phenylboronic_acid_order_eq_share_of_reciprocal_rate (a b p1 m1 p2 m2 p3 m3 p4 gs sAB sB s0 sA ts oB : ℝ) (ha : 0 < a) (hb : 0 < b)
    (hp1 : 0 < p1) (hm1 : 0 < m1) (hp2 : 0 < p2) (hm2 : 0 < m2) (hp3 : 0 < p3) (hm3 : 0 < m3)
    (hp4 : 0 < p4) (egs : gs = (m3 + p4) / (p3 * p4)) (esAB : sAB = gs * m1 * m2 / (p1 * p2))
    (esB : sB = gs * (p2 + m2) / p2) (es0 : s0 = 1 / p2 + 1 / p4)
    (esA : sA = (p2 + m1) / (p1 * p2)) (ets : ts = s0 + sA / a + sB / b + sAB / (a * b))
    (eoB : oB = (sB / b + sAB / (a * b)) / ts) :
    (-b) * deriv (fun b ↦ log (1 / p2 + 1 / p4 + (p2 + m1) / (p1 * p2) / a + (m3 + p4) / (p3 * p4) * (p2 + m2) / p2 / b + (m3 + p4) / (p3 * p4) * m1 * m2 / (p1 * p2) / (a * b))) b = oB := by
  subst eoB ets esA es0 esB esAB egs
  have hder : HasDerivAt (fun b ↦ log (1 / p2 + 1 / p4 + (p2 + m1) / (p1 * p2) / a + (m3 + p4) / (p3 * p4) * (p2 + m2) / p2 / b + (m3 + p4) / (p3 * p4) * m1 * m2 / (p1 * p2) / (a * b))) _ b :=
    ((((hasDerivAt_const _ ((m3 + p4) / (p3 * p4) * (p2 + m2) / p2)).fun_div (hasDerivAt_id' _) (by positivity)).const_add (1 / p2 + 1 / p4 + (p2 + m1) / (p1 * p2) / a)).fun_add ((hasDerivAt_const _ ((m3 + p4) / (p3 * p4) * m1 * m2 / (p1 * p2))).fun_div ((hasDerivAt_id' _).const_mul a) (by positivity))).log (by positivity)
  rw [hder.deriv]
  field_simp
  ring

/-- The two reaction orders add up to 1 plus the difference between the term sAB/(a·b) and the constant term s0, divided by ts. -/
theorem sum_of_orders_eq_one_add_term_difference (a b p1 m1 p2 m2 p3 m3 p4 sA gs sAB s0 sB ts oA oB : ℝ) (ha : 0 < a) (hb : 0 < b)
    (hp1 : 0 < p1) (hm1 : 0 < m1) (hp2 : 0 < p2) (hm2 : 0 < m2) (hp3 : 0 < p3) (hm3 : 0 < m3)
    (hp4 : 0 < p4) (esA : sA = (p2 + m1) / (p1 * p2)) (egs : gs = (m3 + p4) / (p3 * p4))
    (esAB : sAB = gs * m1 * m2 / (p1 * p2)) (es0 : s0 = 1 / p2 + 1 / p4)
    (esB : sB = gs * (p2 + m2) / p2) (ets : ts = s0 + sA / a + sB / b + sAB / (a * b))
    (eoA : oA = (sA / a + sAB / (a * b)) / ts) (eoB : oB = (sB / b + sAB / (a * b)) / ts) :
    oA + oB = 1 + (sAB / (a * b) - s0) / ts := by
  subst eoB eoA ets esB es0 esAB egs esA
  field_simp
  ring

/-- Multiplying the iodobenzene concentration by r multiplies the ratio of total catalyst concentration to rate by 1 − oA + oA/r, where oA is the order before the change. -/
theorem reciprocal_rate_ratio_of_scaled_iodobenzene (a b p1 m1 p2 m2 p3 m3 p4 r sA gs sAB s0 sB ts oA : ℝ) (ha : 0 < a) (hb : 0 < b)
    (hp1 : 0 < p1) (hm1 : 0 < m1) (hp2 : 0 < p2) (hm2 : 0 < m2) (hp3 : 0 < p3) (hm3 : 0 < m3)
    (hp4 : 0 < p4) (hr : 0 < r) (esA : sA = (p2 + m1) / (p1 * p2))
    (egs : gs = (m3 + p4) / (p3 * p4)) (esAB : sAB = gs * m1 * m2 / (p1 * p2))
    (es0 : s0 = 1 / p2 + 1 / p4) (esB : sB = gs * (p2 + m2) / p2)
    (ets : ts = s0 + sA / a + sB / b + sAB / (a * b))
    (eoA : oA = (sA / a + sAB / (a * b)) / ts) :
    (1 / p2 + 1 / p4 + (p2 + m1) / (p1 * p2) / (r * a) + (m3 + p4) / (p3 * p4) * (p2 + m2) / p2 / b + (m3 + p4) / (p3 * p4) * m1 * m2 / (p1 * p2) / (r * a * b)) / ts = 1 - oA + oA / r := by
  subst eoA ets esB es0 esAB egs esA
  field_simp
  ring

/-- For the coefficients of the rate law, the difference sA·sB − s0·sAB equals gs/(p1·p2) times the expression p2 + m1 + m2 − m1·m2/p4. -/
theorem coefficient_cross_difference_eq_rate_constant_expression (p1 m1 p2 m2 p3 m3 p4 gs s0 sA sAB sB : ℝ) (hp1 : 0 < p1) (hm1 : 0 < m1) (hp2 : 0 < p2)
    (hm2 : 0 < m2) (hp3 : 0 < p3) (hm3 : 0 < m3) (hp4 : 0 < p4)
    (egs : gs = (m3 + p4) / (p3 * p4)) (es0 : s0 = 1 / p2 + 1 / p4)
    (esA : sA = (p2 + m1) / (p1 * p2)) (esAB : sAB = gs * m1 * m2 / (p1 * p2))
    (esB : sB = gs * (p2 + m2) / p2) :
    sA * sB - s0 * sAB = gs / (p1 * p2) * (p2 + m1 + m2 - m1 * m2 / p4) := by
  subst esB esAB esA es0 egs
  field_simp
  ring

end ReactionOrdersInAPalladiumCycle
